import Mathlib

/-!
# Squeezing a drop of viscous paste between a die and a substrate

A drop of incompressible Newtonian paste is squeezed without slip between a rigid die and a parallel rigid substrate. The flow is axisymmetric and treated to leading order in gap over drop radius, without inertia or gravity. The gap is hs, the drop radius Rs, the distance from the axis r, and the closing speed Us = −d(hs)/dt. The paste has viscosity es and volume Vs = π·Rs²·hs; the die applies a constant force Fs. Without capillarity the pressure above ambient is 3·es·Us·(Rs² − r²)/hs³. The axial velocity at height z above the substrate is −Us·(3z²/hs² − 2z³/hs³). With surface tension ss and zero contact angle, the meniscus pulls the faces together; ecs = 2·ss·Vs/(Fs·hs²) is the ratio of this capillary force to Fs, and Us = 2π·Fs·hs⁵·(1 + ecs)/(3·es·Vs²). These expressions are taken as given.
-/

open Real

namespace SqueezingADropOfViscousPaste

/-- The parabolic pressure 3·es·Us·(Rs² − r²)/hs³ has the derivative −6·es·Us·r/hs³ with respect to r. -/
theorem radial_gradient_of_parabolic_pressure (r hs Rs Us es : ℝ) (hr : 0 < r) (hhs : 0 < hs) (hRs : 0 < Rs) (hUs : 0 < Us)
    (hes : 0 < es) :
    deriv (fun r ↦ 3 * es * Us * (Rs ^ 2 - r ^ 2) / hs ^ 3) r = (-6) * es * Us * r / hs ^ 3 := by
  have hder : HasDerivAt (fun r ↦ 3 * es * Us * (Rs ^ 2 - r ^ 2) / hs ^ 3) _ r :=
    ((((hasDerivAt_id' _).fun_pow 2).const_sub (Rs ^ 2)).const_mul (3 * es * Us)).div_const (hs ^ 3)
  rw [hder.deriv]
  ring

/-- At the height z = hs, the axial velocity profile takes the value −Us, the velocity of the die. -/
theorem axial_velocity_at_die_equals_die_velocity (hs Us : ℝ) (hhs : 0 < hs) (hUs : 0 < Us) :
    (-Us) * (3 * hs ^ 2 / hs ^ 2 - 2 * hs ^ 3 / hs ^ 3) = -Us := by
  field_simp
  ring

/-- Minus the derivative of 3·es·Fs/(16π·ss²)·(ecs − ln(1 + ecs)) with respect to the gap hs, with ecs varying with hs, equals 3·es·Vs²/(2π·Fs·hs⁵·(1 + ecs)). This is the reciprocal of the closing speed with capillarity. -/
theorem antiderivative_for_squeeze_time_with_capillarity (hs es Vs Fs ss ecs : ℝ) (hhs : 0 < hs) (hes : 0 < es) (hVs : 0 < Vs) (hFs : 0 < Fs)
    (hss : 0 < ss) (eecs : ecs = 2 * ss * Vs / (Fs * hs ^ 2)) :
    -deriv (fun hs ↦ 3 * es * Fs / (16 * π * ss ^ 2) * (2 * ss * Vs / (Fs * hs ^ 2) - log (1 + 2 * ss * Vs / (Fs * hs ^ 2)))) hs = 3 * es * Vs ^ 2 / (2 * π * Fs * hs ^ 5 * (1 + ecs)) := by
  subst eecs
  have hder : HasDerivAt (fun hs ↦ 3 * es * Fs / (16 * π * ss ^ 2) * (2 * ss * Vs / (Fs * hs ^ 2) - log (1 + 2 * ss * Vs / (Fs * hs ^ 2)))) _ hs :=
    (((hasDerivAt_const _ (2 * ss * Vs)).fun_div (((hasDerivAt_id' _).fun_pow 2).const_mul Fs) (by positivity)).fun_sub ((((hasDerivAt_const _ (2 * ss * Vs)).fun_div (((hasDerivAt_id' _).fun_pow 2).const_mul Fs) (by positivity)).const_add 1).log (by positivity))).const_mul (3 * es * Fs / (16 * π * ss ^ 2))
  rw [hder.deriv]
  field_simp
  ring

/-- The prefactor 3·es·Fs/(16π·ss²) of the squeeze time with capillarity, multiplied by ecs²/2, equals 3·es·Vs²/(8π·Fs·hs⁴), the term for the gap hs in the squeeze time without capillarity. -/
theorem quadratic_capillary_term_equals_capillary_free_term (hs es Vs Fs ss ecs : ℝ) (hhs : 0 < hs) (hes : 0 < es) (hVs : 0 < Vs) (hFs : 0 < Fs)
    (hss : 0 < ss) (eecs : ecs = 2 * ss * Vs / (Fs * hs ^ 2)) :
    3 * es * Fs / (16 * π * ss ^ 2) * ecs ^ 2 / 2 = 3 * es * Vs ^ 2 / (8 * π * Fs * hs ^ 4) := by
  subst eecs
  field_simp
  ring

end SqueezingADropOfViscousPaste
